import Mathlib

/-!
# Displacement gradient of a misfit dislocation beneath a free surface

A film of thickness d and its substrate form an isotropic elastic half-space with Poisson ratio nv; z is the depth below the free surface. A straight dislocation along y lies at z = d, with Burgers components b_x, b_z and vertical displacement u_z. For wave number k > 0 along x, put t = kd, s = z/d and mv = 4(1−nv). The Fourier transform of ∂u_z/∂x in the film is taken as −i·b_x·P_x − b_z·P_z, where

mv·P_j = [α_j + (1−s)t]·exp(−(1−s)t) + [±α_j + (3−4nv±s)t + 2st²]·exp(−(1+s)t),

with α_x = 1−2nv, α_z = 2−2nv, upper signs for P_z and lower signs for P_x. In an unbounded medium, the transform for unit b_z is (A2 + B2·kζ)·exp(−kζ) at ζ = z−d > 0.
-/

open Real

namespace DisplacementGradientOfAMisfitDislocation

/-- For unit b_z in an unbounded medium, the coefficients B2 = 1/mv and A2 = 2(1−nv)·B2, with mv = 4(1−nv), give A2 = 1/2, independent of the Poisson ratio. -/
theorem unbounded_medium_bz_coefficient_eq_half (nv mv B2 A2 : ℝ) (hnv : 0 < nv) (hne : mv ≠ 0) (emv : mv = 4 * (1 - nv))
    (eB2 : B2 = 1 / mv) (eA2 : A2 = 2 * (1 - nv) * B2) :
    A2 = 1 / 2 := by
  subst eA2 eB2 emv
  grind

/-- At the free surface, s = 0, the factor P_x of the transformed displacement gradient reduces to t·exp(−t), independent of the Poisson ratio. -/
theorem bx_gradient_factor_at_surface (t nv : ℝ) (ht : 0 < t) (hnv : 0 < nv) (hne : 4 * (1 - nv) ≠ 0) :
    ((1 - 2 * nv + (1 - 0) * t) * exp ((-(1 - 0)) * t) + ((-(1 - 2 * nv)) + (3 - 4 * nv - 0) * t + 2 * 0 * t ^ 2) * exp ((-(1 + 0)) * t)) / (4 * (1 - nv)) = t * exp (-t) := by
  grind

/-- At the free surface, s = 0, the factor P_z of the transformed displacement gradient reduces to (1+t)·exp(−t), independent of the Poisson ratio. -/
theorem bz_gradient_factor_at_surface (t nv : ℝ) (ht : 0 < t) (hnv : 0 < nv) (hne : 4 * (1 - nv) ≠ 0) :
    ((2 - 2 * nv + (1 - 0) * t) * exp ((-(1 - 0)) * t) + (2 - 2 * nv + (3 - 4 * nv + 0) * t + 2 * 0 * t ^ 2) * exp ((-(1 + 0)) * t)) / (4 * (1 - nv)) = (1 + t) * exp (-t) := by
  grind

/-- At t = 0 and any relative depth s > 0, the expression for P_x satisfies P_x + 1 = 1, that is, it vanishes. -/
theorem bx_gradient_factor_vanishes_at_zero_wave_number (s nv : ℝ) (hs : 0 < s) (hnv : 0 < nv) (hne : 4 * (1 - nv) ≠ 0) :
    ((1 - 2 * nv + (1 - s) * 0) * exp ((-(1 - s)) * 0) + ((-(1 - 2 * nv)) + (3 - 4 * nv - s) * 0 + 2 * s * 0 ^ 2) * exp ((-(1 + s)) * 0)) / (4 * (1 - nv)) + 1 = 1 := by
  ring

end DisplacementGradientOfAMisfitDislocation
